import Mathlib

/-!
# Silicon consumption in the growth of metal disulfide films

A silicon film is converted by MF₆ into a film of metal M, which H₂S then converts into MS₂, releasing H₂. Silicon is the sole reductant and is fully consumed. It leaves as SiF_y, where y is the mean number of fluorine atoms per departing silicon atom, so each metal atom costs 6/y silicon atoms. All metal stays in the film, and the films are flat, pore-free and of equal area.

tS is the initial silicon thickness. VM, VX and VS are the molar volumes of metal, MS₂ and silicon. wM, wSi, wF, wS and wH are the atomic masses of M, Si, F, S and H.

For the layer theorem, M is molybdenum and y = 4. al and cl are the lattice constants a and c of 2H-MoS₂, whose layers lie parallel to the substrate with thickness cl/2, and n is the number of silicon atoms per volume.
-/

open Real

namespace SiliconConsumptionInTheGrowthOf

/-- The disulfide thickness, calculated through the intermediate metal film, equals (y/6)·(VX/VS)·tS. The molar volume of the metal cancels. -/
theorem disulfide_thickness_via_metal_film (y VM VX VS tS : ℝ) (hy : 0 < y) (hVM : 0 < VM) (hVX : 0 < VX) (hVS : 0 < VS)
    (htS : 0 < tS) :
    VX / VM * (y / 6 * (VM / VS) * tS) = y / 6 * (VX / VS) * tS := by
  field_simp

/-- Per metal atom, the mass of the MF₆ taken up minus the mass of the SiF_y released is the mass of one metal atom minus that of 6/y silicon atoms. -/
theorem reduction_mass_change_per_metal_atom (y wM wSi wF : ℝ) (hy : 0 < y) (hwM : 0 < wM) (hwSi : 0 < wSi) (hwF : 0 < wF) :
    wM + 6 * wF - 6 / y * (wSi + y * wF) = wM - 6 * wSi / y := by
  field_simp
  ring

/-- The mass of two H₂S molecules minus that of two H₂ molecules is the mass of two sulfur atoms. -/
theorem sulfidation_mass_change_per_metal_atom (wS wH : ℝ) (hwS : 0 < wS) (hwH : 0 < wH) :
    2 * (wS + 2 * wH) - 2 * (2 * wH) = 2 * wS := by
  ring

/-- Let ρ = 2wS/(wM − 6wSi/y) be the mass change in the H₂S exposure divided by that in the MF₆ exposure. The formula 6wSi/(wM − 2wS/ρ) then gives back y, provided the denominators are nonzero. -/
theorem fluorine_number_from_mass_change_ratio (y wM wS wSi : ℝ) (hy : 0 < y) (hwM : 0 < wM) (hwS : 0 < wS) (hwSi : 0 < wSi)
    (hne : wM - 2 * wS / (2 * wS / (wM - 6 * wSi / y)) ≠ 0)
    (hne1 : 2 * wS / (wM - 6 * wSi / y) ≠ 0) (hne2 : wM - 6 * wSi / y ≠ 0) :
    6 * wSi / (wM - 2 * wS / (2 * wS / (wM - 6 * wSi / y))) = y := by
  field_simp
  ring

/-- With SiF₄ as the by-product, the silicon thickness needed for one complete MoS₂ layer is √3/(al²·n). The lattice constant cl cancels. -/
theorem silicon_thickness_per_mos2_layer (al cl n : ℝ) (hal : 0 < al) (hcl : 0 < cl) (hn : 0 < n) :
    cl / 2 * 3 * (1 / n) / (2 * (√3 * al ^ 2 * cl / 4)) = √3 / (al ^ 2 * n) := by
  field_simp
  rw [Real.sq_sqrt (by positivity)]
  ring

end SiliconConsumptionInTheGrowthOf
